import Mathlib

/-!
# Temperature and stress derivatives of the Gibbs energy of a crystal phase under tension

A single homogeneous crystal phase is held at temperature T under a uniaxial tensile stress sig. The model phase has a constant molar heat capacity C, a constant Young's modulus Y and no thermal expansion. Its molar volume in the reference state for stress and strain is vm. At the reference temperature Tr and zero stress, its molar energy is u0 and its molar entropy is S0; e0 is its axial strain at zero stress. At T and sig, the phase has molar entropy Sj = S0 + C ln(T/Tr) and axial strain ej = e0 + sig/Y. Its molar energy is u = u0 + C (T − Tr) + vm Y (ej − e0)²/2, and its molar Gibbs energy under load is g = u − T Sj − vm sig ej.
-/

open Real

namespace TemperatureAndStressDerivativesOfThe

/-- The derivative of the phase's molar Gibbs energy g with respect to temperature at constant stress is minus its molar entropy. -/
theorem deriv_gibbs_energy_temperature_eq_neg_entropy (T sig vm Tr C Y S0 e0 u0 Sj : ℝ) (hT : 0 < T) (hsig : 0 < sig) (hvm : 0 < vm)
    (hTr : 0 < Tr) (hC : 0 < C) (hY : 0 < Y) (hS0 : 0 < S0) (he0 : 0 < e0) (hu0 : 0 < u0)
    (eSj : Sj = S0 + C * log (T / Tr)) :
    deriv (fun T ↦ u0 + C * (T - Tr) + vm * Y * (e0 + sig / Y - e0) ^ 2 / 2 - T * (S0 + C * log (T / Tr)) - vm * sig * (e0 + sig / Y)) T = -Sj := by
  subst eSj
  have hder : HasDerivAt (fun T ↦ u0 + C * (T - Tr) + vm * Y * (e0 + sig / Y - e0) ^ 2 / 2 - T * (S0 + C * log (T / Tr)) - vm * sig * (e0 + sig / Y)) _ T :=
    ((((((hasDerivAt_id' _).sub_const Tr).const_mul C).const_add u0).add_const (vm * Y * (e0 + sig / Y - e0) ^ 2 / 2)).fun_sub ((hasDerivAt_id' _).fun_mul (((((hasDerivAt_id' _).div_const Tr).log (by positivity)).const_mul C).const_add S0))).sub_const (vm * sig * (e0 + sig / Y))
  rw [hder.deriv]
  field_simp
  ring

/-- The derivative of the phase's molar Gibbs energy g with respect to tensile stress at constant temperature is minus the molar volume times the axial strain. -/
theorem deriv_gibbs_energy_stress_eq_neg_volume_mul_strain (T sig vm Tr C Y S0 e0 u0 ej : ℝ) (hT : 0 < T) (hsig : 0 < sig) (hvm : 0 < vm)
    (hTr : 0 < Tr) (hC : 0 < C) (hY : 0 < Y) (hS0 : 0 < S0) (he0 : 0 < e0) (hu0 : 0 < u0)
    (eej : ej = e0 + sig / Y) :
    deriv (fun sig ↦ u0 + C * (T - Tr) + vm * Y * (e0 + sig / Y - e0) ^ 2 / 2 - T * (S0 + C * log (T / Tr)) - vm * sig * (e0 + sig / Y)) sig = (-vm) * ej := by
  subst eej
  have hder : HasDerivAt (fun sig ↦ u0 + C * (T - Tr) + vm * Y * (e0 + sig / Y - e0) ^ 2 / 2 - T * (S0 + C * log (T / Tr)) - vm * sig * (e0 + sig / Y)) _ sig :=
    (((((((((hasDerivAt_id' _).div_const Y).const_add e0).sub_const e0).fun_pow 2).const_mul (vm * Y)).div_const 2).const_add (u0 + C * (T - Tr))).sub_const (T * (S0 + C * log (T / Tr)))).fun_sub (((hasDerivAt_id' _).const_mul vm).fun_mul (((hasDerivAt_id' _).div_const Y).const_add e0))
  rw [hder.deriv]
  grind

end TemperatureAndStressDerivativesOfThe
